import Mathlib

/-!
# Reaction voltages and phase mixtures of a solid electrolyte

A solid electrolyte exchanges a metal M with an electrode at fixed temperature and pressure. Phases have fixed stoichiometry, and their Gibbs energies add. Voltages are measured against pure M.

In direct_voltage_eq_weighted_mean, a compound takes up M in two successive steps. m1 and m2 are the moles of M taken up per mole of compound, d1 and d2 are the molar reaction Gibbs energies with M drawn from the pure metal, and q = zF, with z the charge number of the M ion and F the Faraday constant. A step has the voltage −d/(q·m).

In mixture_potential_eq_five_times_atomic_average, M is Li, and P₂S₅ and Li₂S together supply the Li-free content PS₄ of Li₃PS₄. d1 and d2 are the potentials Φ = G − n·μ per mole of P₂S₅ and of Li₂S, where G is the molar Gibbs energy, n the number of Li atoms per formula unit and μ the chemical potential of Li.
-/

open Real

namespace ReactionVoltagesAndPhaseMixturesOf

/-- For two uptake steps with positive reaction Gibbs energies, the voltage of the direct reaction is the mean of the two step voltages, weighted by the amounts of M taken up. -/
theorem direct_voltage_eq_weighted_mean (d1 d2 m1 m2 q : ℝ) (hd1 : 0 < d1) (hd2 : 0 < d2) (hm1 : 0 < m1) (hm2 : 0 < m2)
    (hq : 0 < q) :
    (-(d1 + d2)) / (q * (m1 + m2)) = (m1 * ((-d1) / (q * m1)) + m2 * ((-d2) / (q * m2))) / (m1 + m2) := by
  field_simp
  ring

/-- For positive Φ of both phases, take the average of Φ per Li-free atom with weights 7/10 for P₂S₅ and 3/10 for Li₂S. Five times this average equals Φ of the mixture ½ P₂S₅ + 3/2 Li₂S. -/
theorem mixture_potential_eq_five_times_atomic_average (d1 d2 : ℝ) (hd1 : 0 < d1) (hd2 : 0 < d2) :
    5 * (7 / 10 * d1 / 7 + 3 / 10 * d2) = d1 / 2 + 3 * d2 / 2 := by
  ring

end ReactionVoltagesAndPhaseMixturesOf
